import Mathlib

/-!
# Growth stress in the oxide shell of a silicon pillar

A long cylindrical silicon pillar is oxidised in steam, and oxide forms only at the silicon interface. The core is rigid and the oxide is an incompressible Newtonian liquid of viscosity eta. The flow is axisymmetric, without axial velocity. Inertia, body forces and surface tension are neglected. Stresses are positive in tension and measured relative to the steam pressure, so the outer surface is traction-free.

The core has radius a, the shell has outer radius b, and the bare pillar had radius Rs. The core radius shrinks at speed v, and g is the volume of oxide formed per volume of silicon consumed. At distance r from the axis, u is the outward oxide velocity, srr the radial stress and stt the hoop stress. The mean stress sm is also the axial stress, and sc is the radial stress at the core. Time is t.
-/

open Real

namespace GrowthStressInTheOxideShell

/-- The radial velocity (g − 1)·v·a/r satisfies the incompressibility condition (1/r)·d(r·u)/dr = 0. -/
theorem oxide_velocity_is_divergence_free (r a g v : ℝ) (hr : 0 < r) (ha : 0 < a) (hg : 0 < g) (hv : 0 < v) :
    deriv (fun r ↦ r * ((g - 1) * v * a / r)) r / r = 0 := by
  have hder : HasDerivAt (fun r ↦ r * ((g - 1) * v * a / r)) _ r :=
    (hasDerivAt_id' _).fun_mul ((hasDerivAt_const _ ((g - 1) * v * a)).fun_div (hasDerivAt_id' _) (by positivity))
  rw [hder.deriv]
  field_simp
  ring

/-- When the outer radius grows at speed (g − 1)·v·a/b and the core radius shrinks at speed v, the oxide cross-section divided by π grows at the rate 2·g·a·v. -/
theorem oxide_cross_section_growth_rate (a b g v : ℝ) (ha : 0 < a) (hb : 0 < b) (hg : 0 < g) (hv : 0 < v) :
    deriv (fun t ↦ (b + (g - 1) * v * a / b * t) ^ 2 - (a - v * t) ^ 2) 0 = 2 * g * a * v := by
  have hder : HasDerivAt (fun t ↦ (b + (g - 1) * v * a / b * t) ^ 2 - (a - v * t) ^ 2) _ 0 :=
    ((((hasDerivAt_id' _).const_mul ((g - 1) * v * a / b)).const_add b).fun_pow 2).fun_sub ((((hasDerivAt_id' _).const_mul v).const_sub a).fun_pow 2)
  rw [hder.deriv]
  grind

/-- With the squared outer radius written as g·Rs² − (g − 1)·a², its derivative with respect to the core radius a is −2·(g − 1)·a. -/
theorem deriv_outer_radius_sq_wrt_core_radius (a g Rs : ℝ) (ha : 0 < a) (hg : 0 < g) (hRs : 0 < Rs) :
    deriv (fun a ↦ g * Rs ^ 2 - (g - 1) * a ^ 2) a = (-2) * (g - 1) * a := by
  have hder : HasDerivAt (fun a ↦ g * Rs ^ 2 - (g - 1) * a ^ 2) _ a :=
    (((hasDerivAt_id' _).fun_pow 2).const_mul (g - 1)).const_sub (g * Rs ^ 2)
  rw [hder.deriv]
  ring

/-- The radial stress equals the mean stress plus 2·eta times the radial strain rate du/dr. -/
theorem radial_stress_satisfies_newtonian_law (r a b eta g v sm srr : ℝ) (hr : 0 < r) (ha : 0 < a) (hb : 0 < b) (heta : 0 < eta)
    (hg : 0 < g) (hv : 0 < v) (esm : sm = 2 * eta * (g - 1) * v * a / b ^ 2)
    (esrr : srr = 2 * eta * (g - 1) * v * a * (1 / b ^ 2 - 1 / r ^ 2)) :
    srr = sm + 2 * eta * deriv (fun r ↦ (g - 1) * v * a / r) r := by
  subst esrr esm
  have hder : HasDerivAt (fun r ↦ (g - 1) * v * a / r) _ r :=
    (hasDerivAt_const _ ((g - 1) * v * a)).fun_div (hasDerivAt_id' _) (by positivity)
  rw [hder.deriv]
  ring

/-- The hoop stress equals the mean stress plus 2·eta times the hoop strain rate u/r. -/
theorem hoop_stress_satisfies_newtonian_law (r a b eta g v sm stt u : ℝ) (hr : 0 < r) (ha : 0 < a) (hb : 0 < b) (heta : 0 < eta)
    (hg : 0 < g) (hv : 0 < v) (esm : sm = 2 * eta * (g - 1) * v * a / b ^ 2)
    (estt : stt = 2 * eta * (g - 1) * v * a * (1 / b ^ 2 + 1 / r ^ 2))
    (eu : u = (g - 1) * v * a / r) :
    stt = sm + 2 * eta * u / r := by
  subst eu estt esm
  ring

/-- At r = a, the radial stress profile takes the value −2·eta·(g − 1)·(v/a)·(1 − a²/b²). -/
theorem radial_stress_at_core (a b eta g v sc : ℝ) (ha : 0 < a) (hb : 0 < b) (heta : 0 < eta) (hg : 0 < g) (hv : 0 < v)
    (esc : sc = (-2) * eta * (g - 1) * (v / a) * (1 - a ^ 2 / b ^ 2)) :
    2 * eta * (g - 1) * v * a * (1 / b ^ 2 - 1 / a ^ 2) = sc := by
  subst esc
  field_simp
  ring

/-- The average of the radial, hoop and axial stresses is sm, where the axial stress is itself sm. -/
theorem average_of_normal_stresses_eq_mean_stress (r a b eta g v sm srr stt : ℝ) (hr : 0 < r) (ha : 0 < a) (hb : 0 < b) (heta : 0 < eta)
    (hg : 0 < g) (hv : 0 < v) (esm : sm = 2 * eta * (g - 1) * v * a / b ^ 2)
    (esrr : srr = 2 * eta * (g - 1) * v * a * (1 / b ^ 2 - 1 / r ^ 2))
    (estt : stt = 2 * eta * (g - 1) * v * a * (1 / b ^ 2 + 1 / r ^ 2)) :
    (srr + stt + sm) / 3 = sm := by
  subst estt esrr esm
  ring

/-- The ratio of the core compression −sc to the mean stress is b²/a² − 1, provided the mean stress is nonzero. -/
theorem core_compression_to_mean_stress_ratio (a b eta g v sc sm : ℝ) (ha : 0 < a) (hb : 0 < b) (heta : 0 < eta) (hg : 0 < g)
    (hv : 0 < v) (hne : sm ≠ 0)
    (esc : sc = (-2) * eta * (g - 1) * (v / a) * (1 - a ^ 2 / b ^ 2))
    (esm : sm = 2 * eta * (g - 1) * v * a / b ^ 2) :
    (-sc) / sm = b ^ 2 / a ^ 2 - 1 := by
  subst esm esc
  grind

end GrowthStressInTheOxideShell
